import Mathlib

/-!
# Algebra of the Q and G conditions on the two-electron reduced density matrix

Consider Ns electrons in Ms orthonormal spin orbitals, with two-electron reduced density matrix D (trace Ns(Ns − 1)/2 over pairs i < j) and one-electron matrix γ (trace Ns). If D comes from a state, the two-hole matrix Q and the particle–hole matrix G are positive semidefinite.

The following are taken as given. The diagonal elements of Q are 1 − γ(i,i) − γ(j,j) + D(ij,ij), and each spin orbital occurs in Ms − 1 pairs. In natural spin orbitals, with nn the occupation number of a fixed orbital i, G(ii,ii) = nn, Σₖ G(ii,kk) = Ns·nn and Σⱼₖ G(jj,kk) = Ns². The vector x has components x(kl) = δ(k,l)(δ(k,i) − nn/Ns). The theorems treat Ms, Ns and nn as positive real numbers.
-/

open Real

namespace AlgebraOfTheQAndG

/-- The expression for the trace of Q over orbital pairs, Ms(Ms − 1)/2 − (Ms − 1)Ns + Ns(Ns − 1)/2, equals (Ms − Ns)(Ms − Ns − 1)/2. -/
theorem two_hole_trace_expression_factorises (Ms Ns : ℝ) (hMs : 0 < Ms) (hNs : 0 < Ns) :
    Ms * (Ms - 1) / 2 - (Ms - 1) * Ns + Ns * (Ns - 1) / 2 = (Ms - Ns) * (Ms - Ns - 1) / 2 := by
  ring

/-- The expanded expression for the quadratic form xᵀGx, nn − 2(nn/Ns)(Ns·nn) + (nn/Ns)²Ns², equals nn(1 − nn). -/
theorem particle_hole_form_equals_occupation_times_vacancy (nn Ns : ℝ) (hnn : 0 < nn) (hNs : 0 < Ns) :
    nn - 2 * (nn / Ns) * (Ns * nn) + (nn / Ns) ^ 2 * Ns ^ 2 = nn * (1 - nn) := by
  field_simp
  ring

end AlgebraOfTheQAndG
